import Mathlib

/-!
# Recombination of an isolated Frenkel pair by diffusion to a capture sphere

A vacancy and an interstitial diffuse independently, without forces, in an unbounded uniform three-dimensional medium. They recombine when their separation r first reaches the capture radius rc. D is the sum of their constant diffusivities, t the time since creation, and ell the initial gap to the capture sphere, so the initial separation is rc + ell. All four quantities are positive.

Let x = r − rc, and let p be the direction-averaged probability per unit volume of an unrecombined pair at separation r. The method of images gives u = r·p = [g(x − ell, t) − g(x + ell, t)]/(4π(rc + ell)), where g(x, t) = exp(−x²/(4Dt))/√(4πDt). The recombination rate per pair created is fs = [rc/(rc + ell)]·ell·exp(−ell²/(4Dt))/√(4πDt³). The theorems take these expressions as given.
-/

open Real

namespace RecombinationOfAnIsolatedFrenkelPair

/-- At the capture sphere, x = 0, the Gaussian of the source centred at ell and the Gaussian of its image centred at −ell have the same value. -/
theorem source_and_image_equal_at_capture_sphere (t D ell : ℝ) (ht : 0 < t) (hD : 0 < D) (hell : 0 < ell) :
    exp ((-(0 - ell) ^ 2) / (4 * D * t)) / √(4 * π * D * t) = exp ((-(0 + ell) ^ 2) / (4 * D * t)) / √(4 * π * D * t) := by
  ring

/-- At the capture sphere, x = 0, the derivative of the image solution u with respect to x equals ell·g(ell, t)/(4π(rc + ell)Dt). -/
theorem slope_of_image_solution_at_capture_sphere (t D ell rc : ℝ) (ht : 0 < t) (hD : 0 < D) (hell : 0 < ell) (hrc : 0 < rc) :
    deriv (fun x ↦ (exp ((-(x - ell) ^ 2) / (4 * D * t)) / √(4 * π * D * t) - exp ((-(x + ell) ^ 2) / (4 * D * t)) / √(4 * π * D * t)) / (4 * π * (rc + ell))) 0 = ell / (4 * π * (rc + ell) * D * t) * exp ((-ell ^ 2) / (4 * D * t)) / √(4 * π * D * t) := by
  have hder : HasDerivAt (fun x ↦ (exp ((-(x - ell) ^ 2) / (4 * D * t)) / √(4 * π * D * t) - exp ((-(x + ell) ^ 2) / (4 * D * t)) / √(4 * π * D * t)) / (4 * π * (rc + ell))) _ 0 :=
    ((((((hasDerivAt_id' _).sub_const ell).fun_pow 2).fun_neg.div_const (4 * D * t)).exp.div_const (√(4 * π * D * t))).fun_sub (((((hasDerivAt_id' _).add_const ell).fun_pow 2).fun_neg.div_const (4 * D * t)).exp.div_const (√(4 * π * D * t)))).div_const (4 * π * (rc + ell))
  rw [hder.deriv]
  field_simp
  ring

/-- The time derivative of the recombination rate, divided by the rate fs itself, equals −3/(2t) + ell²/(4Dt²). -/
theorem log_derivative_of_recombination_rate (t D ell rc fs : ℝ) (ht : 0 < t) (hD : 0 < D) (hell : 0 < ell) (hrc : 0 < rc)
    (efs : fs = rc / (rc + ell) * ell / √(4 * π * D * t ^ 3) * exp ((-ell ^ 2) / (4 * D * t))) :
    deriv (fun t ↦ rc / (rc + ell) * ell / √(4 * π * D * t ^ 3) * exp ((-ell ^ 2) / (4 * D * t))) t / fs = (-3) / (2 * t) + ell ^ 2 / (4 * D * t ^ 2) := by
  subst efs
  have hder : HasDerivAt (fun t ↦ rc / (rc + ell) * ell / √(4 * π * D * t ^ 3) * exp ((-ell ^ 2) / (4 * D * t))) _ t :=
    ((hasDerivAt_const _ (rc / (rc + ell) * ell)).fun_div ((((hasDerivAt_id' _).fun_pow 3).const_mul (4 * π * D)).sqrt (by positivity)) (by positivity)).fun_mul ((hasDerivAt_const _ (-ell ^ 2)).fun_div ((hasDerivAt_id' _).const_mul (4 * D)) (by positivity)).exp
  rw [hder.deriv]
  field_simp
  rw [Real.sq_sqrt (by positivity)]
  ring

end RecombinationOfAnIsolatedFrenkelPair
